import Mathlib

/-!
# The oxygen window for etching vertical vias in cold silicon

A via is etched in cold silicon. With oxygen coverage θ, adsorption adds A(1−θ) atoms per area and time. Fluorine removes Bθ on wall and floor; ions, reaching only the floor, remove Gθ. Here A is oxygen flux times sticking probability, B is fluorine flux times removal probability, and G is ion flux times removal yield, all constant. Ns is the number of sites per area, t time, and th0 the initial coverage. The steady coverages are A/(A+B) on the wall and A/(A+B+G) on the floor.

Etching stops at the threshold coverage cs, between 0 and 1. Below it, the speed relative to bare silicon is taken as 1−θ/cs. The variable x = A(1−cs)/(cs·B) is the oxygen flux divided by the minimum that blocks the wall, and w = G/B is the relative width of the window 1 ≤ x < 1+w, where only the floor etches.
-/

open Real

namespace TheOxygenWindowForEtchingVertical

/-- The floor coverage θ(t) that relaxes exponentially from th0 to A/(A+B+G) with time constant Ns/(A+B+G) satisfies the oxygen balance Ns·dθ/dt = A(1−θ) − (B+G)θ. -/
theorem floor_relaxation_solves_oxygen_balance (A B G Ns t th0 : ℝ) (hA : 0 < A) (hB : 0 < B) (hG : 0 < G) (hNs : 0 < Ns) (ht : 0 < t)
    (hth0 : 0 < th0) :
    Ns * deriv (fun t ↦ A / (A + B + G) + (th0 - A / (A + B + G)) * exp ((-(A + B + G)) * t / Ns)) t = A * (1 - (A / (A + B + G) + (th0 - A / (A + B + G)) * exp ((-(A + B + G)) * t / Ns))) - (B + G) * (A / (A + B + G) + (th0 - A / (A + B + G)) * exp ((-(A + B + G)) * t / Ns)) := by
  have hder : HasDerivAt (fun t ↦ A / (A + B + G) + (th0 - A / (A + B + G)) * exp ((-(A + B + G)) * t / Ns)) _ t :=
    ((((hasDerivAt_id' _).const_mul (-(A + B + G))).div_const Ns).exp.const_mul (th0 - A / (A + B + G))).const_add (A / (A + B + G))
  rw [hder.deriv]
  field_simp
  ring

/-- The wall coverage θ(t) that relaxes exponentially from th0 to A/(A+B) with time constant Ns/(A+B) satisfies the oxygen balance without ions, Ns·dθ/dt = A − (A+B)θ. -/
theorem wall_relaxation_solves_oxygen_balance (A B Ns t th0 : ℝ) (hA : 0 < A) (hB : 0 < B) (hNs : 0 < Ns) (ht : 0 < t) (hth0 : 0 < th0) :
    Ns * deriv (fun t ↦ A / (A + B) + (th0 - A / (A + B)) * exp ((-(A + B)) * t / Ns)) t = A - (A + B) * (A / (A + B) + (th0 - A / (A + B)) * exp ((-(A + B)) * t / Ns)) := by
  have hder : HasDerivAt (fun t ↦ A / (A + B) + (th0 - A / (A + B)) * exp ((-(A + B)) * t / Ns)) _ t :=
    ((((hasDerivAt_id' _).const_mul (-(A + B))).div_const Ns).exp.const_mul (th0 - A / (A + B))).const_add (A / (A + B))
  rw [hder.deriv]
  field_simp
  ring

/-- The steady coverage of the wall exceeds that of the floor by A·G/((A+B)(A+B+G)). -/
theorem wall_minus_floor_steady_coverage (A B G : ℝ) (hA : 0 < A) (hB : 0 < B) (hG : 0 < G) :
    A / (A + B) - A / (A + B + G) = A * G / ((A + B) * (A + B + G)) := by
  field_simp
  ring

/-- The steady wall coverage minus the threshold cs equals A(1−cs)/cs − B times the positive factor cs/(A+B). -/
theorem wall_coverage_minus_threshold (A B cs : ℝ) (hA : 0 < A) (hB : 0 < B) (hcs : 0 < cs) :
    A / (A + B) - cs = cs * (A * (1 - cs) / cs - B) / (A + B) := by
  field_simp
  ring

/-- The steady floor coverage minus the threshold cs equals A(1−cs)/cs − B − G times the positive factor cs/(A+B+G). -/
theorem floor_coverage_minus_threshold (A B G cs : ℝ) (hA : 0 < A) (hB : 0 < B) (hG : 0 < G) (hcs : 0 < cs) :
    A / (A + B + G) - cs = cs * (A * (1 - cs) / cs - B - G) / (A + B + G) := by
  field_simp
  ring

/-- With A = B·x·cs/(1−cs), the steady wall coverage is cs·x/(cs·x + 1 − cs). -/
theorem wall_coverage_in_reduced_oxygen_flux (B x cs : ℝ) (hB : 0 < B) (hx : 0 < x) (hcs : 0 < cs)
    (hne : B * x * cs / (1 - cs) + B ≠ 0) (hne1 : 1 - cs ≠ 0) (hne2 : cs * x + 1 - cs ≠ 0) :
    B * x * cs / (1 - cs) / (B * x * cs / (1 - cs) + B) = cs * x / (cs * x + 1 - cs) := by
  field_simp
  ring

/-- With A = B·x·cs/(1−cs) and G = B·w, the steady floor coverage is cs·x/(cs·x + (1−cs)(1+w)). -/
theorem floor_coverage_in_reduced_oxygen_flux (B x w cs : ℝ) (hB : 0 < B) (hx : 0 < x) (hw : 0 < w) (hcs : 0 < cs)
    (hne : B * x * cs / (1 - cs) + B + B * w ≠ 0) (hne1 : 1 - cs ≠ 0)
    (hne2 : cs * x + (1 - cs) * (1 + w) ≠ 0) :
    B * x * cs / (1 - cs) / (B * x * cs / (1 - cs) + B + B * w) = cs * x / (cs * x + (1 - cs) * (1 + w)) := by
  field_simp
  ring

/-- At the steady floor coverage, the expression 1 − θ/cs for the relative etch speed equals (1−cs)(1+w−x)/(cs·x + (1−cs)(1+w)). -/
theorem relative_floor_speed_in_reduced_oxygen_flux (x w cs : ℝ) (hx : 0 < x) (hw : 0 < w) (hcs : 0 < cs)
    (hne : cs * x + (1 - cs) * (1 + w) ≠ 0) :
    1 - x / (cs * x + (1 - cs) * (1 + w)) = (1 - cs) * (1 + w - x) / (cs * x + (1 - cs) * (1 + w)) := by
  grind

/-- The derivative of the expression for the relative floor speed with respect to the reduced oxygen flux x is −(1−cs)(1+w)/(cs·x + (1−cs)(1+w))². -/
theorem deriv_relative_floor_speed (x w cs : ℝ) (hx : 0 < x) (hw : 0 < w) (hcs : 0 < cs)
    (hne : cs * x + (1 - cs) * (1 + w) ≠ 0) (hne1 : (cs * x + (1 - cs) * (1 + w)) ^ 2 ≠ 0) :
    deriv (fun x ↦ (1 - cs) * (1 + w - x) / (cs * x + (1 - cs) * (1 + w))) x = (-(1 - cs)) * (1 + w) / (cs * x + (1 - cs) * (1 + w)) ^ 2 := by
  have hder : HasDerivAt (fun x ↦ (1 - cs) * (1 + w - x) / (cs * x + (1 - cs) * (1 + w))) _ x :=
    (((hasDerivAt_id' _).const_sub (1 + w)).const_mul (1 - cs)).fun_div (((hasDerivAt_id' _).const_mul cs).add_const ((1 - cs) * (1 + w))) hne
  rw [hder.deriv]
  ring

/-- At the lower edge of the oxygen window, x = 1, the relative floor speed is (1−cs)w/(1 + (1−cs)w). -/
theorem relative_floor_speed_at_lower_window_edge (w cs : ℝ) (hw : 0 < w) (hcs : 0 < cs) (hne : cs * 1 + (1 - cs) * (1 + w) ≠ 0)
    (hne1 : 1 + (1 - cs) * w ≠ 0) :
    (1 - cs) * (1 + w - 1) / (cs * 1 + (1 - cs) * (1 + w)) = (1 - cs) * w / (1 + (1 - cs) * w) := by
  ring

/-- The ratio of the speed expressions 1 − θ/cs at the steady coverages of wall and floor equals (1−x)/(1+w−x) times (cs·x + (1−cs)(1+w))/(cs·x + 1 − cs). -/
theorem wall_to_floor_speed_ratio (x w cs : ℝ) (hx : 0 < x) (hw : 0 < w) (hcs : 0 < cs)
    (hne : 1 - x / (cs * x + (1 - cs) * (1 + w)) ≠ 0) (hne1 : cs * x + 1 - cs ≠ 0)
    (hne2 : cs * x + (1 - cs) * (1 + w) ≠ 0) (hne3 : 1 + w - x ≠ 0) :
    (1 - x / (cs * x + 1 - cs)) / (1 - x / (cs * x + (1 - cs) * (1 + w))) = (1 - x) / (1 + w - x) * (cs * x + (1 - cs) * (1 + w)) / (cs * x + 1 - cs) := by
  grind

/-- An oxygen flux set to the middle of the window, x = 1 + w/2, and reduced by the fraction w/(2+w) lies exactly at the lower edge x = 1. -/
theorem shortfall_from_window_middle_to_lower_edge (w : ℝ) (hw : 0 < w) :
    (1 + w / 2) * (1 - w / (2 + w)) = 1 := by
  field_simp
  ring

end TheOxygenWindowForEtchingVertical
